import Mathlib

/-!
# Surface segregation of silver in Cu–Ag with a finite core

A Cu–Ag particle or film has a fixed overall Ag fraction x0. A fraction D of its lattice sites belongs to the surface, the rest to the core, and every site holds Cu or Ag. The Ag fractions of the surface and core sites are x and xc, linked by the silver balance x0 = D·x + (1 − D)·xc. Atoms mix at random within each region, temperature and pressure are fixed, and D and the site energies do not depend on composition.

The molar Gibbs energies without mixing entropy are gas (Ag, surface), gcs (Cu, surface), gac (Ag, core) and gcc (Cu, core). The segregation energy is ΔG = (gas − gcs) − (gac − gcc), and k = exp(−ΔG/RT), with gas constant R and temperature T. The quadratic in x is f = D(k − 1)x² − b·x + k·x0, with b = 1 + (k − 1)(D + x0).
-/

open Real

namespace SurfaceSegregationOfSilverInCu

/-- With the silver balance in force, the Gibbs energy per mole of sites without its mixing term has a derivative with respect to the surface silver fraction x equal to D times the segregation energy. -/
theorem deriv_gibbs_without_mixing_eq_surface_fraction_mul_segregation_energy (x x0 D gas gcs gac gcc : ℝ) (hx : 0 < x) (hx0 : 0 < x0) (hD : 0 < D) (hne : 1 - D ≠ 0) :
    deriv (fun x ↦ D * (x * gas + (1 - x) * gcs) + (1 - D) * ((x0 - D * x) / (1 - D) * gac + (1 - (x0 - D * x) / (1 - D)) * gcc)) x = D * (gas - gcs - (gac - gcc)) := by
  have hder : HasDerivAt (fun x ↦ D * (x * gas + (1 - x) * gcs) + (1 - D) * ((x0 - D * x) / (1 - D) * gac + (1 - (x0 - D * x) / (1 - D)) * gcc)) _ x :=
    ((((hasDerivAt_id' _).mul_const gas).fun_add (((hasDerivAt_id' _).const_sub 1).mul_const gcs)).const_mul D).fun_add (((((((hasDerivAt_id' _).const_mul D).const_sub x0).div_const (1 - D)).mul_const gac).fun_add ((((((hasDerivAt_id' _).const_mul D).const_sub x0).div_const (1 - D)).const_sub 1).mul_const gcc)).const_mul (1 - D))
  rw [hder.deriv]
  field_simp
  ring

/-- With xc given by the silver balance, the difference between the two sides of the cross-multiplied Langmuir–McLean relation, k·xc(1 − x) and x(1 − xc), times 1 − D equals the quadratic f in the surface silver fraction. -/
theorem langmuir_mclean_difference_eq_quadratic (x x0 D k b f xc : ℝ) (hx : 0 < x) (hx0 : 0 < x0) (hD : 0 < D) (hk : 0 < k)
    (hne : 1 - D ≠ 0) (eb : b = 1 + (k - 1) * (D + x0))
    (ef : f = D * (k - 1) * x ^ 2 - b * x + k * x0) (exc : xc = (x0 - D * x) / (1 - D)) :
    (1 - D) * (k * xc * (1 - x) - x * (1 - xc)) = f := by
  subst exc ef eb
  field_simp
  ring

/-- At x = 1, a surface filled with silver, the quadratic takes the value x0 − 1. -/
theorem quadratic_at_full_silver_coverage (x0 D k : ℝ) (hx0 : 0 < x0) (hD : 0 < D) (hk : 0 < k) :
    D * (k - 1) * 1 ^ 2 - (1 + (k - 1) * (D + x0)) * 1 + k * x0 = x0 - 1 := by
  ring

end SurfaceSegregationOfSilverInCu
